import Mathlib

/-!
# Maxwell–Wagner relaxation and carrier diffusion in an oxide–silicon stack

An oxide layer (thickness d1, permittivity e1) lies on uniformly doped p-type silicon (thickness d2, permittivity e2, conductivity sg). The oxide is lossless, the interface has no traps, the silicon is at flat band and its back contact is ohmic. Small signals vary as exp(s·t); the theorems take s real and positive.

Per unit area, Zo is the impedance without diffusion, Chi the high-frequency capacitance and J the total current. The relaxation rate without diffusion is ws.

With diffusion, the field at depth x from the interface is J/(sg + s·e2) + J·sg·cosh(k·(d2 − x))/(s·e2·(sg + s·e2)·cosh(k·d2)), where k = √(1 + s·e2/sg)/ll and ll is the Debye length.

In the last theorem, al = e2·d1/e1 is the thickness of insulating silicon with the oxide's capacitance, and dl is the silicon thickness.
-/

open Real

namespace MaxwellWagnerRelaxationAndCarrierDiffusion

/-- Without diffusion, the capacitance 1/(s·Zo) of the stack has the Debye form with the single relaxation rate ws. Its low-frequency value is the oxide capacitance e1/d1, and its high-frequency value is Chi. -/
theorem capacitance_eq_single_relaxation (sg e1 e2 d1 d2 s Chi Zo ws : ℝ) (hsg : 0 < sg) (he1 : 0 < e1) (he2 : 0 < e2)
    (hd1 : 0 < d1) (hd2 : 0 < d2) (hs : 0 < s) (eChi : Chi = 1 / (d1 / e1 + d2 / e2))
    (eZo : Zo = d1 / (s * e1) + d2 / (sg + s * e2)) (ews : ws = sg / (e2 + e1 * d2 / d1)) :
    1 / (s * Zo) = Chi + (e1 / d1 - Chi) / (1 + s / ws) := by
  subst ews eZo eChi
  field_simp
  ring

/-- At the interface with the oxide, x = 0, the field with diffusion equals J/(s·e2). The total current there is therefore all displacement current. -/
theorem field_at_oxide_interface (sg e2 d2 s k J : ℝ) (hsg : 0 < sg) (he2 : 0 < e2) (hd2 : 0 < d2) (hs : 0 < s)
    (hk : 0 < k) (hJ : 0 < J) :
    J / (sg + s * e2) + J * sg * cosh (k * (d2 - 0)) / (s * e2 * (sg + s * e2) * cosh (k * d2)) = J / (s * e2) := by
  field_simp
  ring

/-- The derivative of the field with respect to x is zero at the back contact, x = d2. By Gauss's law, the signal charge density vanishes there. -/
theorem field_gradient_zero_at_back_contact (sg e2 d2 s k J : ℝ) (hsg : 0 < sg) (he2 : 0 < e2) (hd2 : 0 < d2) (hs : 0 < s)
    (hk : 0 < k) (hJ : 0 < J) :
    deriv (fun x ↦ J / (sg + s * e2) + J * sg * cosh (k * (d2 - x)) / (s * e2 * (sg + s * e2) * cosh (k * d2))) d2 = 0 := by
  have hder : HasDerivAt (fun x ↦ J / (sg + s * e2) + J * sg * cosh (k * (d2 - x)) / (s * e2 * (sg + s * e2) * cosh (k * d2))) _ d2 :=
    (((((hasDerivAt_id' _).const_sub d2).const_mul k).cosh.const_mul (J * sg)).div_const (s * e2 * (sg + s * e2) * cosh (k * d2))).const_add (J / (sg + s * e2))
  rw [hder.deriv]
  norm_num

/-- If the charge layer is approximated by a static capacitance e2/ll in series with the oxide, the relaxation rate in units of sg/e2 is (al + ll)/(al + ll + dl). Its derivative with respect to the Debye length ll, at ll = 0, is dl/(al + dl)². -/
theorem static_layer_rate_slope_at_zero_debye_length (al dl : ℝ) (hal : 0 < al) (hdl : 0 < dl) (hne : al + 0 + dl ≠ 0) :
    deriv (fun ll ↦ (al + ll) / (al + ll + dl)) 0 = dl / (al + dl) ^ 2 := by
  have hder : HasDerivAt (fun ll ↦ (al + ll) / (al + ll + dl)) _ 0 :=
    ((hasDerivAt_id' _).const_add al).fun_div (((hasDerivAt_id' _).const_add al).add_const dl) (by positivity)
  rw [hder.deriv]
  ring

end MaxwellWagnerRelaxationAndCarrierDiffusion
